import Mathlib

/-!
# Work function of a binary alloy: the density-of-states rule and its first correction

An alloy contains atomic fractions x of component A and 1−x of B. Pa and Pb are the pure work functions, D = Pa−Pb, and ga, gb are the state densities per atom at the pure Fermi levels. The premises are rigid bands fixed relative to the vacuum level, a surface of bulk composition, a common Fermi level at zero temperature, and neutrality.

Constant state densities give the density-of-states rule for the alloy's work function, Φ₀ = (x·ga·Pa + (1−x)·gb·Pb)/G, where G = x·ga + (1−x)·gb. The weight of A is w = x·ga/G.

If the state densities have logarithmic energy derivatives sa, sb at the pure Fermi levels, the first correction to Φ₀ is δ₁ = ½D²[sa·w(1−w)² + sb·w²(1−w)]. This expression is taken as given here.
-/

open Real

namespace WorkFunctionOfABinaryAlloy

/-- With constant state densities and the alloy work function Φ₀, the electrons gained by A, x·ga·(Pa−Φ₀), equal those lost by B, −(1−x)·gb·(Pb−Φ₀). -/
theorem rule_satisfies_neutrality (x ga gb Pa Pb : ℝ) (hx : 0 < x) (hga : 0 < ga) (hgb : 0 < gb) (hPa : 0 < Pa)
    (hPb : 0 < Pb) (hne : x * ga + (1 - x) * gb ≠ 0) :
    x * ga * (Pa - (x * ga * Pa + (1 - x) * gb * Pb) / (x * ga + (1 - x) * gb)) = (-(1 - x)) * gb * (Pb - (x * ga * Pa + (1 - x) * gb * Pb) / (x * ga + (1 - x) * gb)) := by
  field_simp
  ring

/-- The work function given by the rule can be written as Φ₀ = Pb + w·(Pa−Pb), with w = x·ga/G. -/
theorem rule_eq_work_function_b_add_weighted_difference (x ga gb Pa Pb : ℝ) (hx : 0 < x) (hga : 0 < ga) (hgb : 0 < gb) (hPa : 0 < Pa)
    (hPb : 0 < Pb) (hne : x * ga + (1 - x) * gb ≠ 0) :
    (x * ga * Pa + (1 - x) * gb * Pb) / (x * ga + (1 - x) * gb) = Pb + x * ga / (x * ga + (1 - x) * gb) * (Pa - Pb) := by
  field_simp
  ring

/-- The weight w of component A minus its atomic fraction x equals x(1−x)(ga−gb)/G. -/
theorem weight_sub_atomic_fraction (x ga gb : ℝ) (hx : 0 < x) (hga : 0 < ga) (hgb : 0 < gb)
    (hne : x * ga + (1 - x) * gb ≠ 0) :
    x * ga / (x * ga + (1 - x) * gb) - x = x * (1 - x) * (ga - gb) / (x * ga + (1 - x) * gb) := by
  field_simp
  ring

/-- The bowing of the rule, that is, Φ₀ minus the linear interpolation x·Pa + (1−x)·Pb, equals x(1−x)(Pa−Pb)(ga−gb)/G. -/
theorem bowing_of_rule (x ga gb Pa Pb : ℝ) (hx : 0 < x) (hga : 0 < ga) (hgb : 0 < gb) (hPa : 0 < Pa)
    (hPb : 0 < Pb) (hne : x * ga + (1 - x) * gb ≠ 0) :
    (x * ga * Pa + (1 - x) * gb * Pb) / (x * ga + (1 - x) * gb) - x * Pa - (1 - x) * Pb = x * (1 - x) * (Pa - Pb) * (ga - gb) / (x * ga + (1 - x) * gb) := by
  field_simp
  ring

/-- For w > 0, the factor w(1−w)² of the sa term in δ₁ has the derivative (1−w)(1−3w) with respect to w. -/
theorem deriv_weight_factor_of_slope_a_term (w : ℝ) (hw : 0 < w) :
    deriv (fun w ↦ w * (1 - w) ^ 2) w = (1 - w) * (1 - 3 * w) := by
  have hder : HasDerivAt (fun w ↦ w * (1 - w) ^ 2) _ w :=
    (hasDerivAt_id' _).fun_mul (((hasDerivAt_id' _).const_sub 1).fun_pow 2)
  rw [hder.deriv]
  ring

/-- At w = 1/3, the term ½D²·sa·w(1−w)² of δ₁ equals (2/27)·sa·D². -/
theorem slope_a_term_at_weight_one_third (D sa : ℝ) (hD : 0 < D) :
    D ^ 2 * sa * (1 / 3) * (1 - 1 / 3) ^ 2 / 2 = 2 * sa * D ^ 2 / 27 := by
  ring

/-- For w > 0, the factor w²(1−w) of the sb term in δ₁ has the derivative w(2−3w) with respect to w. -/
theorem deriv_weight_factor_of_slope_b_term (w : ℝ) (hw : 0 < w) :
    deriv (fun w ↦ w ^ 2 * (1 - w)) w = w * (2 - 3 * w) := by
  have hder : HasDerivAt (fun w ↦ w ^ 2 * (1 - w)) _ w :=
    ((hasDerivAt_id' _).fun_pow 2).fun_mul ((hasDerivAt_id' _).const_sub 1)
  rw [hder.deriv]
  ring

/-- The product w(1−w) of the weights of the two components equals x(1−x)·ga·gb/G². -/
theorem product_of_weights_in_terms_of_composition (x ga gb : ℝ) (hx : 0 < x) (hga : 0 < ga) (hgb : 0 < gb)
    (hne : x * ga + (1 - x) * gb ≠ 0) (hne1 : (x * ga + (1 - x) * gb) ^ 2 ≠ 0) :
    x * ga / (x * ga + (1 - x) * gb) * (1 - x * ga / (x * ga + (1 - x) * gb)) = x * (1 - x) * ga * gb / (x * ga + (1 - x) * gb) ^ 2 := by
  field_simp
  ring

end WorkFunctionOfABinaryAlloy
